import Mathlib

/-!
# CCD amplitude equations in the two-shell pairing model: residual, threshold and Jacobian eigenvalues

A pairing model has two shells of n (or m) levels each, pair gap eg and attraction g. The reference state fills the lower shell. Coupled cluster doubles (CCD) gives each lower-to-upper pair excitation an amplitude and a residual, which must vanish; the residual's expression is assumed. Here xx is one amplitude, rr and ss its row and column sums, stot the sum of all amplitudes, and Res its residual. When all amplitudes equal t, the residual is Runi. B = eg − 2g(n−1) and Q = n²−4n+2; Qm is Q with m for n. Gcm is the threshold attraction, where the two uniform solutions merge for m ≥ 4. Derivatives are taken in z, an amplitude's shift from t, at z = 0. lam0, lam1, lam2 are the eigenvalues of the residuals' Jacobian at uniform amplitudes.
-/

open Real

namespace CcdAmplitudeEquationsInTheTwo

/-- In the CCD residual of a pair excitation, the terms containing the sum of all amplitudes cancel. What remains depends on the amplitudes only through the amplitude itself and its row and column sums. -/
theorem total_amplitude_sum_cancels_in_residual (eg g xx rr ss stot Res : ℝ) (heg : 0 < eg) (hg : 0 < g)
    (eRes : Res = eg * xx - g * (1 + rr + ss - 2 * xx + rr * ss - 2 * xx * (rr + ss) + 2 * xx ^ 2)) :
    eg * xx - g * (1 + (rr - xx) + (ss - xx) + xx * (stot - rr - ss + xx) + (rr - xx) * (ss - xx)) + g * stot * xx = Res := by
  subst eRes
  ring

/-- With all amplitudes equal to t, so that each row and column sum is n·t, the residual equals −(g·Q·t² − B·t + g). -/
theorem uniform_residual_is_quadratic (n eg g t B Q Runi : ℝ) (hn : 0 < n) (heg : 0 < eg) (hg : 0 < g) (ht : 0 < t)
    (eB : B = eg - 2 * g * (n - 1)) (eQ : Q = n ^ 2 - 4 * n + 2)
    (eRuni : Runi = eg * t - g * (1 + n * t + n * t - 2 * t + n * t * (n * t) - 2 * t * (n * t + n * t) + 2 * t ^ 2)) :
    Runi = -(g * Q * t ^ 2 - B * t + g) := by
  subst eRuni eQ eB
  ring

/-- When the amplitude is t + z and its row and column sums are both n(t + z), the derivative of the residual in z at z = 0 is lam0 = B − 2g·Q·t. -/
theorem residual_deriv_uniform_shift_eq_lam0 (n eg g t B Q lam0 : ℝ) (hn : 0 < n) (heg : 0 < eg) (hg : 0 < g) (ht : 0 < t)
    (eB : B = eg - 2 * g * (n - 1)) (eQ : Q = n ^ 2 - 4 * n + 2)
    (elam0 : lam0 = B - 2 * g * Q * t) :
    deriv (fun z ↦ eg * (t + z) - g * (1 + n * (t + z) + n * (t + z) - 2 * (t + z) + n * (t + z) * (n * (t + z)) - 2 * (t + z) * (n * (t + z) + n * (t + z)) + 2 * (t + z) ^ 2)) 0 = lam0 := by
  subst elam0 eQ eB
  have hder : HasDerivAt (fun z ↦ eg * (t + z) - g * (1 + n * (t + z) + n * (t + z) - 2 * (t + z) + n * (t + z) * (n * (t + z)) - 2 * (t + z) * (n * (t + z) + n * (t + z)) + 2 * (t + z) ^ 2)) _ 0 :=
    (((hasDerivAt_id' _).const_add t).const_mul eg).fun_sub ((((((((((hasDerivAt_id' _).const_add t).const_mul n).const_add 1).fun_add (((hasDerivAt_id' _).const_add t).const_mul n)).fun_sub (((hasDerivAt_id' _).const_add t).const_mul 2)).fun_add ((((hasDerivAt_id' _).const_add t).const_mul n).fun_mul (((hasDerivAt_id' _).const_add t).const_mul n))).fun_sub ((((hasDerivAt_id' _).const_add t).const_mul 2).fun_mul ((((hasDerivAt_id' _).const_add t).const_mul n).fun_add (((hasDerivAt_id' _).const_add t).const_mul n)))).fun_add ((((hasDerivAt_id' _).const_add t).fun_pow 2).const_mul 2)).const_mul g)
  rw [hder.deriv]
  ring

/-- When the amplitude is t + z and its row sum is n(t + z), while its column sum stays n·t, the derivative of the residual in z at z = 0 is lam1 = lam0 + g·n·(1 + (n − 2)t). -/
theorem residual_deriv_row_shift_eq_lam1 (n eg g t B Q lam0 lam1 : ℝ) (hn : 0 < n) (heg : 0 < eg) (hg : 0 < g) (ht : 0 < t)
    (eB : B = eg - 2 * g * (n - 1)) (eQ : Q = n ^ 2 - 4 * n + 2)
    (elam0 : lam0 = B - 2 * g * Q * t) (elam1 : lam1 = lam0 + g * n * (1 + (n - 2) * t)) :
    deriv (fun z ↦ eg * (t + z) - g * (1 + n * (t + z) + n * t - 2 * (t + z) + n * (t + z) * (n * t) - 2 * (t + z) * (n * (t + z) + n * t) + 2 * (t + z) ^ 2)) 0 = lam1 := by
  subst elam1 elam0 eQ eB
  have hder : HasDerivAt (fun z ↦ eg * (t + z) - g * (1 + n * (t + z) + n * t - 2 * (t + z) + n * (t + z) * (n * t) - 2 * (t + z) * (n * (t + z) + n * t) + 2 * (t + z) ^ 2)) _ 0 :=
    (((hasDerivAt_id' _).const_add t).const_mul eg).fun_sub ((((((((((hasDerivAt_id' _).const_add t).const_mul n).const_add 1).add_const (n * t)).fun_sub (((hasDerivAt_id' _).const_add t).const_mul 2)).fun_add ((((hasDerivAt_id' _).const_add t).const_mul n).mul_const (n * t))).fun_sub ((((hasDerivAt_id' _).const_add t).const_mul 2).fun_mul ((((hasDerivAt_id' _).const_add t).const_mul n).add_const (n * t)))).fun_add ((((hasDerivAt_id' _).const_add t).fun_pow 2).const_mul 2)).const_mul g)
  rw [hder.deriv]
  ring

/-- When the amplitude is t + z while its row and column sums both stay n·t, the derivative of the residual in z at z = 0 is lam2 = lam0 + 2g·n·(1 + (n − 2)t). -/
theorem residual_deriv_fixed_sums_eq_lam2 (n eg g t B Q lam0 lam2 : ℝ) (hn : 0 < n) (heg : 0 < eg) (hg : 0 < g) (ht : 0 < t)
    (eB : B = eg - 2 * g * (n - 1)) (eQ : Q = n ^ 2 - 4 * n + 2)
    (elam0 : lam0 = B - 2 * g * Q * t) (elam2 : lam2 = lam0 + 2 * g * n * (1 + (n - 2) * t)) :
    deriv (fun z ↦ eg * (t + z) - g * (1 + n * t + n * t - 2 * (t + z) + n * t * (n * t) - 2 * (t + z) * (n * t + n * t) + 2 * (t + z) ^ 2)) 0 = lam2 := by
  subst elam2 elam0 eQ eB
  have hder : HasDerivAt (fun z ↦ eg * (t + z) - g * (1 + n * t + n * t - 2 * (t + z) + n * t * (n * t) - 2 * (t + z) * (n * t + n * t) + 2 * (t + z) ^ 2)) _ 0 :=
    (((hasDerivAt_id' _).const_add t).const_mul eg).fun_sub ((((((((hasDerivAt_id' _).const_add t).const_mul 2).const_sub (1 + n * t + n * t)).add_const (n * t * (n * t))).fun_sub ((((hasDerivAt_id' _).const_add t).const_mul 2).mul_const (n * t + n * t))).fun_add ((((hasDerivAt_id' _).const_add t).fun_pow 2).const_mul 2)).const_mul g)
  rw [hder.deriv]
  ring

/-- The eigenvalue lam2 = lam0 + 2g·n·(1 + (n − 2)t) simplifies to eg + 2g + 4g(n − 1)t. -/
theorem lam2_explicit_form (n eg g t B Q lam0 lam2 : ℝ) (hn : 0 < n) (heg : 0 < eg) (hg : 0 < g) (ht : 0 < t)
    (eB : B = eg - 2 * g * (n - 1)) (eQ : Q = n ^ 2 - 4 * n + 2)
    (elam0 : lam0 = B - 2 * g * Q * t) (elam2 : lam2 = lam0 + 2 * g * n * (1 + (n - 2) * t)) :
    lam2 = eg + 2 * g + 4 * g * (n - 1) * t := by
  subst elam2 elam0 eQ eB
  ring

end CcdAmplitudeEquationsInTheTwo
